import Mathlib

/-!
# Steady currents and gains of a blocking thyristor

A thyristor in its forward blocking state is treated as a pnp and an npn transistor that share the reverse-biased middle junction, without avalanche multiplication. IA is the anode current, IG the gate current, and I0 the drive, which is the leakage current plus the photocurrent of the middle junction. The dc gains ap (pnp) and an (npn) are the fractions of the anode current IA and of the cathode current IA + IG collected at this junction.

After the first theorem, IG = 0 and a gain model applies: ap = 1 − b is constant, and an = (b + d)·x/(1 + x). Here x is the anode current divided by a constant current Is, and b + d is the value that an approaches at large x. The sum of this value and ap exceeds one by d. The scaled drive is ii = I0/Is, and xc = √((b + d)/d) − 1 is a particular value of x.
-/

open Real

namespace SteadyCurrentsAndGainsOfA

/-- The anode current IA = (an·IG + I0)/(1 − an − ap) satisfies the current balance at the middle junction: the collected parts of the anode and cathode currents and the drive add up to IA. -/
theorem anode_current_satisfies_balance (an ap IG I0 IA : ℝ) (han : 0 < an) (hap : 0 < ap) (hIG : 0 < IG) (hI0 : 0 < I0)
    (hne : 1 - an - ap ≠ 0) (eIA : IA = (an * IG + I0) / (1 - an - ap)) :
    ap * IA + an * (IA + IG) + I0 = IA := by
  subst eIA
  field_simp
  ring

/-- At x = xc, the small-signal gain of the npn transistor, which is the derivative of its collected current with respect to its emitter current, equals b. With the constant pnp gain 1 − b, the small-signal gains sum to one there. -/
theorem npn_small_signal_gain_at_xc (b d xc : ℝ) (hb : 0 < b) (hd : 0 < d) (hne : 1 + xc ≠ 0) (exc : xc = √((b + d) / d) - 1) :
    deriv (fun x ↦ (b + d) * x ^ 2 / (1 + x)) xc = b := by
  subst exc
  have hder : HasDerivAt (fun x ↦ (b + d) * x ^ 2 / (1 + x)) _ (√((b + d) / d) - 1) :=
    (((hasDerivAt_id' _).fun_pow 2).const_mul (b + d)).fun_div ((hasDerivAt_id' _).const_add 1) (by positivity)
  rw [hder.deriv]
  grind

/-- At x = b/d, the dc gain of the npn transistor equals b. With the pnp gain 1 − b, the dc gains sum to one there. -/
theorem npn_dc_gain_at_b_div_d (b d : ℝ) (hb : 0 < b) (hd : 0 < d) :
    (b + d) * (b / d) / (1 + b / d) = b := by
  field_simp
  ring

/-- The discriminant of the steady-state equation d·x² − (b − ii)·x + ii = 0 factorises into two terms linear in the scaled drive ii. They vanish at ii = (√(b + d) − √d)² and at ii = (√(b + d) + √d)². -/
theorem steady_current_discriminant_factorises (b d ii : ℝ) (hb : 0 < b) (hd : 0 < d) (hii : 0 < ii) :
    (b - ii) ^ 2 - 4 * d * ii = ((√(b + d) - √d) ^ 2 - ii) * ((√(b + d) + √d) ^ 2 - ii) := by
  grind

end SteadyCurrentsAndGainsOfA
